import Mathlib

/-!
# Action of the antipodal exchange path of a diatomic rotor with a flexible bond

The difference between the even-J and odd-J rotational sums of a homonuclear diatomic molecule involves imaginary-time paths reversing its axis. Take a half circle of constant radius r, with angular speed Om = π/(βħ), where β = 1/(k_B T). The bond is harmonic, with angular frequency wv, reduced mass μ and potential minimum at r₀. The action in units of ħ is

A(r) = (βμ/2)[r²·Om² + wv²·(r − r₀)²].

Its stationary radius, taken as given, is r* = r₀/(1 + Om²/wv²).

With rotational constant B = ħ²/(2μr₀²), define t = βB and u = ε², where ε = B/(ħ·wv). Then Om²/wv² = π²u/t², and the rigid rotor's action is βμr₀²·Om²/2 = π²/(4t). The first theorem evaluates A(r*)/(βμr₀²). In terms of t and u, its result gives A(r*) = (π²/(4t))/(1 + π²u/t²), which the second theorem differentiates.
-/

open Real

namespace ActionOfTheAntipodalExchangePath

/-- For positive wv and Om, the action of the half turn at radius r* = r₀/(1 + Om²/wv²), in units of ħβμr₀², equals the rigid value Om²/2 divided by 1 + Om²/wv². -/
theorem exchange_action_at_shortened_radius (wv Om : ℝ) (hwv : 0 < wv) (hOm : 0 < Om) :
    (Om ^ 2 * (1 / (1 + Om ^ 2 / wv ^ 2)) ^ 2 + wv ^ 2 * (1 / (1 + Om ^ 2 / wv ^ 2) - 1) ^ 2) / 2 = Om ^ 2 / (2 * (1 + Om ^ 2 / wv ^ 2)) := by
  field_simp
  ring

/-- At fixed t > 0, the derivative of the exchange action (π²/(4t))/(1 + π²u/t²) with respect to u = ε², taken at the rigid limit u = 0, is −π⁴/(4t³). -/
theorem exchange_action_slope_in_epsilon_squared_at_rigid_limit (t : ℝ) (ht : 0 < t) (hne : 1 + π ^ 2 * 0 / t ^ 2 ≠ 0) :
    deriv (fun u ↦ π ^ 2 / (4 * t) / (1 + π ^ 2 * u / t ^ 2)) 0 = (-π ^ 4) / (4 * t ^ 3) := by
  have hder : HasDerivAt (fun u ↦ π ^ 2 / (4 * t) / (1 + π ^ 2 * u / t ^ 2)) _ 0 :=
    (hasDerivAt_const _ (π ^ 2 / (4 * t))).fun_div ((((hasDerivAt_id' _).const_mul (π ^ 2)).div_const (t ^ 2)).const_add 1) (by positivity)
  rw [hder.deriv]
  ring

end ActionOfTheAntipodalExchangePath
